import Mathlib

/-!
# Pair recombination of oxygen atoms diffusing through silicon oxide

Oxygen atoms at concentration C diffuse through silicon oxide with coefficient D, are lost at rate k_r·C+k₂·C² (the second term is pair recombination), and react at the silicon with flux k_s·C. X is the distance from the silicon in units of l = √(D/k_r), and b = k_s·l/D. Let C₀ be the concentration at the oxide surface, cᵢ the value of C/C₀ at the silicon, and ε = k₂C₀/k_r. The steady profile, to first order in ε, is taken as given:

C/C₀ = cᵢ(cosh(X)+b·sinh(X)) + εcᵢ²P(X),
P(X) = (cosh(X)−1)[(1+b²)cosh(X)+2b·sinh(X)+2−b²]/3.

Two atoms are assumed to recombine on coming within the capture radius Rr. Seen from one atom, the others diffuse with coefficient 2D and have the steady profile Cb(1−Rr/r), where r is the distance from that atom and Cb is the concentration far from it.
-/

open Real

namespace PairRecombinationOfOxygenAtomsDiffusing

/-- The function P, which gives the first-order pair-recombination correction to the concentration profile, is zero at the silicon, X = 0. -/
theorem recombination_correction_vanishes_at_silicon (b : ℝ) (hb : 0 < b) :
    (cosh 0 - 1) * ((1 + b ^ 2) * cosh 0 + 2 * b * sinh 0 + 2 - b ^ 2) / 3 = 0 := by
  norm_num

/-- The derivative of the correction function P with respect to X is zero at the silicon, X = 0. -/
theorem recombination_correction_slope_vanishes_at_silicon (b : ℝ) (hb : 0 < b) :
    deriv (fun X ↦ (cosh X - 1) * ((1 + b ^ 2) * cosh X + 2 * b * sinh X + 2 - b ^ 2) / 3) 0 = 0 := by
  have hder : HasDerivAt (fun X ↦ (cosh X - 1) * ((1 + b ^ 2) * cosh X + 2 * b * sinh X + 2 - b ^ 2) / 3) _ 0 :=
    (((hasDerivAt_id' _).cosh.sub_const 1).fun_mul (((((hasDerivAt_id' _).cosh.const_mul (1 + b ^ 2)).fun_add ((hasDerivAt_id' _).sinh.const_mul (2 * b))).add_const 2).sub_const (b ^ 2))).div_const 3
  rw [hder.deriv]
  norm_num

end PairRecombinationOfOxygenAtomsDiffusing
